import Mathlib

/-!
# Permittivity and width fraction of the damaged layers in a low-k line

A dielectric line has an intact core and a uniform damaged layer of equal depth on each sidewall. Its effective permittivity is measured with a horizontal field, which crosses the layers in series, and with a vertical field, for which they lie in parallel. Fringing fields and free charge are neglected. All permittivities are relative.

k is the permittivity of the core, q that of the damaged layers, and g the fraction of the line's width that is damaged, both sides together. The effective permittivity is SA or a for the horizontal field, and SB or b for the vertical field. In terms of the measured values, the damaged layers have the permittivity a(b − k)/(a − k) and the width fraction (a − k)(b − k)/(a(b − k) − k(a − k)).
-/

open Real

namespace PermittivityAndWidthFractionOfThe

/-- If SA follows the series formula and SB the parallel formula, the permittivity of the damaged layers equals SA(SB − k)/(SA − k). -/
theorem damaged_permittivity_from_both_field_directions (k q g SA SB : ℝ) (hk : 0 < k) (hq : 0 < q) (hg : 0 < g) (hne : (1 - g) / k + g / q ≠ 0)
    (hne1 : SA - k ≠ 0) (eSA : SA = 1 / ((1 - g) / k + g / q))
    (eSB : SB = (1 - g) * k + g * q) :
    SA * (SB - k) / (SA - k) = q := by
  subst eSB eSA
  grind

/-- The permittivity of the damaged layers, as calculated from the measured values, differs from the vertical-field value b by k(b − a)/(a − k). -/
theorem damaged_permittivity_sub_vertical_permittivity (a b k : ℝ) (ha : 0 < a) (hb : 0 < b) (hk : 0 < k) (hne : a - k ≠ 0) :
    a * (b - k) / (a - k) - b = k * (b - a) / (a - k) := by
  field_simp
  ring

/-- The derivative of the calculated damaged-layer permittivity with respect to the horizontal-field value a, with b and k fixed, is −k(b − k)/(a − k)². -/
theorem deriv_damaged_permittivity_wrt_horizontal_permittivity (a b k : ℝ) (ha : 0 < a) (hb : 0 < b) (hk : 0 < k) (hne : a - k ≠ 0)
    (hne1 : (a - k) ^ 2 ≠ 0) :
    deriv (fun a ↦ a * (b - k) / (a - k)) a = (-k) * (b - k) / (a - k) ^ 2 := by
  have hder : HasDerivAt (fun a ↦ a * (b - k) / (a - k)) _ a :=
    ((hasDerivAt_id' _).mul_const (b - k)).fun_div ((hasDerivAt_id' _).sub_const k) hne
  rw [hder.deriv]
  ring

/-- The derivative of the calculated damaged-layer permittivity with respect to the vertical-field value b, with a and k fixed, is a/(a − k). -/
theorem deriv_damaged_permittivity_wrt_vertical_permittivity (a b k : ℝ) (ha : 0 < a) (hb : 0 < b) (hk : 0 < k) (hne : a - k ≠ 0) :
    deriv (fun b ↦ a * (b - k) / (a - k)) b = a / (a - k) := by
  have hder : HasDerivAt (fun b ↦ a * (b - k) / (a - k)) _ b :=
    (((hasDerivAt_id' _).sub_const k).const_mul a).div_const (a - k)
  rw [hder.deriv]
  ring

/-- The derivative of the calculated damaged-layer permittivity with respect to the core permittivity k, with a and b fixed, is a(b − a)/(a − k)². -/
theorem deriv_damaged_permittivity_wrt_core_permittivity (a b k : ℝ) (ha : 0 < a) (hb : 0 < b) (hk : 0 < k) (hne : a - k ≠ 0)
    (hne1 : (a - k) ^ 2 ≠ 0) :
    deriv (fun k ↦ a * (b - k) / (a - k)) k = a * (b - a) / (a - k) ^ 2 := by
  have hder : HasDerivAt (fun k ↦ a * (b - k) / (a - k)) _ k :=
    (((hasDerivAt_id' _).const_sub b).const_mul a).fun_div ((hasDerivAt_id' _).const_sub a) hne
  rw [hder.deriv]
  ring

/-- The derivative of the calculated damaged width fraction with respect to the horizontal-field value a, with b and k fixed, is k(b − k)² divided by (a(b − k) − k(a − k))². -/
theorem deriv_damaged_fraction_wrt_horizontal_permittivity (a b k : ℝ) (ha : 0 < a) (hb : 0 < b) (hk : 0 < k) (hne : a * (b - k) - k * (a - k) ≠ 0)
    (hne1 : (a * (b - k) - k * (a - k)) ^ 2 ≠ 0) :
    deriv (fun a ↦ (a - k) * (b - k) / (a * (b - k) - k * (a - k))) a = k * (b - k) ^ 2 / (a * (b - k) - k * (a - k)) ^ 2 := by
  have hder : HasDerivAt (fun a ↦ (a - k) * (b - k) / (a * (b - k) - k * (a - k))) _ a :=
    (((hasDerivAt_id' _).sub_const k).mul_const (b - k)).fun_div (((hasDerivAt_id' _).mul_const (b - k)).fun_sub (((hasDerivAt_id' _).sub_const k).const_mul k)) hne
  rw [hder.deriv]
  ring

/-- The derivative of the calculated damaged width fraction with respect to the vertical-field value b, with a and k fixed, is −k(a − k)² divided by (a(b − k) − k(a − k))². -/
theorem deriv_damaged_fraction_wrt_vertical_permittivity (a b k : ℝ) (ha : 0 < a) (hb : 0 < b) (hk : 0 < k) (hne : a * (b - k) - k * (a - k) ≠ 0)
    (hne1 : (a * (b - k) - k * (a - k)) ^ 2 ≠ 0) :
    deriv (fun b ↦ (a - k) * (b - k) / (a * (b - k) - k * (a - k))) b = (-k) * (a - k) ^ 2 / (a * (b - k) - k * (a - k)) ^ 2 := by
  have hder : HasDerivAt (fun b ↦ (a - k) * (b - k) / (a * (b - k) - k * (a - k))) _ b :=
    (((hasDerivAt_id' _).sub_const k).const_mul (a - k)).fun_div ((((hasDerivAt_id' _).sub_const k).const_mul a).sub_const (k * (a - k))) hne
  rw [hder.deriv]
  ring

/-- The derivative of the calculated damaged width fraction with respect to the core permittivity k, with a and b fixed, is −(a(b − k)² − b(a − k)²) divided by (a(b − k) − k(a − k))². -/
theorem deriv_damaged_fraction_wrt_core_permittivity (a b k : ℝ) (ha : 0 < a) (hb : 0 < b) (hk : 0 < k) (hne : a * (b - k) - k * (a - k) ≠ 0)
    (hne1 : (a * (b - k) - k * (a - k)) ^ 2 ≠ 0) :
    deriv (fun k ↦ (a - k) * (b - k) / (a * (b - k) - k * (a - k))) k = (-(a * (b - k) ^ 2 - b * (a - k) ^ 2)) / (a * (b - k) - k * (a - k)) ^ 2 := by
  have hder : HasDerivAt (fun k ↦ (a - k) * (b - k) / (a * (b - k) - k * (a - k))) _ k :=
    (((hasDerivAt_id' _).const_sub a).fun_mul ((hasDerivAt_id' _).const_sub b)).fun_div ((((hasDerivAt_id' _).const_sub b).const_mul a).fun_sub ((hasDerivAt_id' _).fun_mul ((hasDerivAt_id' _).const_sub a))) hne
  rw [hder.deriv]
  ring

end PermittivityAndWidthFractionOfThe
